import Mathlib

/-!
# Switching of a memory cell between a good and a leaky state

A memory cell with variable retention time switches between a good and a leaky state. The dwell times are independent and exponentially distributed, with constant mean u in the good state and constant mean v in the leaky state. The time x is counted from an instant at which the cell is good with probability b, taken as positive. The stationary probability of the good state is ps = u/(u + v), and rate = 1/u + 1/v is the rate constant with which the probability relaxes towards ps. The probability that the cell is good at time x is gs = ps + (b − ps)·exp(−x·rate).
-/

open Real

namespace SwitchingOfAMemoryCellBetween

/-- The derivative of the good-state probability with respect to time, at time x, is the gain from the leaky state, (1 − gs)/v, minus the loss to it, gs/u. -/
theorem good_state_probability_satisfies_rate_equation (u v x b ps rate gs : ℝ) (hu : 0 < u) (hv : 0 < v) (hx : 0 < x) (hb : 0 < b)
    (eps : ps = u / (u + v)) (erate : rate = 1 / u + 1 / v)
    (egs : gs = ps + (b - ps) * exp ((-x) * rate)) :
    deriv (fun x ↦ u / (u + v) + (b - u / (u + v)) * exp ((-x) * (1 / u + 1 / v))) x = (-gs) / u + (1 - gs) / v := by
  subst egs erate eps
  have hder : HasDerivAt (fun x ↦ u / (u + v) + (b - u / (u + v)) * exp ((-x) * (1 / u + 1 / v))) _ x :=
    (((hasDerivAt_id' _).fun_neg.mul_const (1 / u + 1 / v)).exp.const_mul (b - u / (u + v))).const_add (u / (u + v))
  rw [hder.deriv]
  field_simp
  ring

/-- At time zero, the exponential expression for the good-state probability equals the initial probability b. -/
theorem good_state_probability_at_time_zero (u v b : ℝ) (hu : 0 < u) (hv : 0 < v) (hb : 0 < b) :
    u / (u + v) + (b - u / (u + v)) * exp ((-0) * (1 / u + 1 / v)) = b := by
  norm_num

end SwitchingOfAMemoryCellBetween
